import Mathlib

/-!
# Singlet–triplet separation in the Hubbard model of tetrahedral H₄

Four electrons occupy four orthonormal orbitals at the corners of a regular tetrahedron of hydrogen atoms. In the Hubbard model, every pair of atoms has the hopping matrix element −t, with t > 0, and each doubly occupied atom costs the repulsion U > 0. The symbol u is the ratio U/t, and energies are in units of t.

Repeated hopping from a covalent singlet or triplet closes on three states, giving a cubic secular equation for each spin. The lowest roots are ε₀ (singlet) and ε₁ (triplet). Their truncated series are taken as premises. For large u, ε₀ ≈ −12/u + 120/u³ and ε₁ ≈ −8/u, both through order 1/u³. For small u, smallS and smallT are the series of ε₀ and ε₁ through order u³. The theorems subtract these truncated series to give the separation ε₁ − ε₀ in each limit.
-/

open Real

namespace SingletTripletSeparationInTheHubbard

/-- For u > 0, the truncated large-u triplet energy −8/u minus the truncated singlet energy −12/u + 120/u³ equals (4/u)(1 − 30/u²), in units of t. -/
theorem large_u_triplet_minus_singlet_series (u : ℝ) (hu : 0 < u) :
    (-8) / u - ((-12) / u + 120 / u ^ 3) = 4 / u * (1 - 30 / u ^ 2) := by
  ring

/-- For u > 0, the truncated small-u triplet energy −4 + 3u/4 − 5u²/128 − u³/256 minus the truncated singlet energy −4 + 3u/4 − 13u²/128 + 3u³/256 equals (u²/16)(1 − u/4), in units of t. -/
theorem small_u_triplet_minus_singlet_series (u smallS smallT : ℝ) (hu : 0 < u)
    (esmallS : smallS = (-4) + 3 * u / 4 - 13 * u ^ 2 / 128 + 3 * u ^ 3 / 256)
    (esmallT : smallT = (-4) + 3 * u / 4 - 5 * u ^ 2 / 128 - u ^ 3 / 256) :
    smallT - smallS = u ^ 2 / 16 * (1 - u / 4) := by
  subst esmallT esmallS
  ring

end SingletTripletSeparationInTheHubbard
